import Mathlib

/-!
# Composition drift of a binary film evaporating into vacuum

A uniform binary film of components A and B evaporates into vacuum, and no evaporated atom returns. At time t = 0 the film contains n atoms in total, and x is the atomic fraction of A, so that 1 − x is that of B. The coefficients ka and kb are the evaporation rates of A and B from the whole surface, in atoms per unit time, each divided by the atomic fraction of its component. A and B thus leave at the rates x·ka and (1 − x)·kb. These rates are held at their initial values, which makes the numbers of atoms linear in the time t. The derivatives with respect to t are taken at t = 0.
-/

open Real

namespace CompositionDriftOfABinaryFilm

/-- At t = 0, the atomic fraction of A in the film changes with time at the rate −x(1 − x)·kb·(ka/kb − 1)/n. -/
theorem atomic_fraction_rate_of_change (x n ka kb : ℝ) (hx : 0 < x) (hn : 0 < n) (hka : 0 < ka) (hkb : 0 < kb)
    (hne : n - (x * ka + (1 - x) * kb) * 0 ≠ 0) :
    deriv (fun t ↦ (n * x - x * ka * t) / (n - (x * ka + (1 - x) * kb) * t)) 0 = (-x) * (1 - x) * kb * (ka / kb - 1) / n := by
  have hder : HasDerivAt (fun t ↦ (n * x - x * ka * t) / (n - (x * ka + (1 - x) * kb) * t)) _ 0 :=
    (((hasDerivAt_id' _).const_mul (x * ka)).const_sub (n * x)).fun_div (((hasDerivAt_id' _).const_mul (x * ka + (1 - x) * kb)).const_sub n) (by positivity)
  rw [hder.deriv]
  field_simp
  ring

/-- At t = 0, the time derivative of the atomic fraction of A, divided by the time derivative of the logarithm of the total number of atoms, equals x(1 − x)(ka/kb − 1)/(1 + x(ka/kb − 1)). -/
theorem atomic_fraction_change_per_log_atom_number (x n ka kb : ℝ) (hx : 0 < x) (hn : 0 < n) (hka : 0 < ka) (hkb : 0 < kb)
    (hne : deriv (fun t ↦ log (n - (x * ka + (1 - x) * kb) * t)) 0 ≠ 0)
    (hne1 : n - (x * ka + (1 - x) * kb) * 0 ≠ 0) (hne2 : 1 + x * (ka / kb - 1) ≠ 0) :
    deriv (fun t ↦ (n * x - x * ka * t) / (n - (x * ka + (1 - x) * kb) * t)) 0 / deriv (fun t ↦ log (n - (x * ka + (1 - x) * kb) * t)) 0 = x * (1 - x) * (ka / kb - 1) / (1 + x * (ka / kb - 1)) := by
  have hder1 : HasDerivAt (fun t ↦ (n * x - x * ka * t) / (n - (x * ka + (1 - x) * kb) * t)) _ 0 :=
    (((hasDerivAt_id' _).const_mul (x * ka)).const_sub (n * x)).fun_div (((hasDerivAt_id' _).const_mul (x * ka + (1 - x) * kb)).const_sub n) (by positivity)
  have hder2 : HasDerivAt (fun t ↦ log (n - (x * ka + (1 - x) * kb) * t)) _ 0 :=
    (((hasDerivAt_id' _).const_mul (x * ka + (1 - x) * kb)).const_sub n).log (by positivity)
  rw [hder1.deriv, hder2.deriv]
  field_simp
  ring

end CompositionDriftOfABinaryFilm
